import Mathlib

/-!
# A–E tunnel splitting of a methyl rotor at low barrier

A rigid CH₃ group without spin-dependent forces has the torsional Hamiltonian H = −b d²/dφ² + (v/2)(1 − cos 3φ), with torsion angle φ, rotational constant b > 0 and barrier height v > 0. The free-rotor waves exp(imφ) have energies bm²; their quantum number m is treated as a real number in the algebra. The lowest A state derives from m = 0, the lowest E pair from m = ±1, and the splitting Δ is the E energy minus the A energy. For a small reduced barrier q = v/(9b), the potential is taken as a perturbation: it shifts every level by v/2, which cancels in Δ, and couples m to m ± 3 with matrix element −v/4. The theorems give the algebra leading to Δ in second order.
-/

open Real

namespace AETunnelSplittingOfA

/-- For m > 0 and nonzero denominators, the two second-order terms from the coupling of m to m + 3 and m − 3 sum to v²/[8b(4m² − 9)]. -/
theorem second_order_shift_closed_form (b v m : ℝ) (hb : 0 < b) (hv : 0 < v) (hm : 0 < m) (hne : m ^ 2 - (m + 3) ^ 2 ≠ 0)
    (hne1 : m ^ 2 - (m - 3) ^ 2 ≠ 0) (hne2 : 8 * b * (4 * m ^ 2 - 9) ≠ 0) :
    (v / 4) ^ 2 / b * (1 / (m ^ 2 - (m + 3) ^ 2) + 1 / (m ^ 2 - (m - 3) ^ 2)) = v ^ 2 / (8 * b * (4 * m ^ 2 - 9)) := by
  grind

/-- With q = v/(9b), the second-order expression b − v²/(90b) for the splitting equals b(1 − 9q²/10). -/
theorem second_order_splitting_in_reduced_barrier (b v : ℝ) (hb : 0 < b) (hv : 0 < v) :
    b * (1 - 9 * (v / (9 * b)) ^ 2 / 10) = b - v ^ 2 / (90 * b) := by
  field_simp
  ring

end AETunnelSplittingOfA
